import Mathlib

/-!
# Breaking-force density of a bond under steadily increasing load

An abrasive pulls on a single Si–O–Si bridge that is intact and unloaded at the start. The pulling force f grows at the constant loading rate rs (force per time). The bridge breaks in a single irreversible escape, with the rate ks·exp(f·xs/th) at force f. Here ks is the escape rate without force, xs is the distance from the bound state to the barrier top along the pull, and th is the thermal energy k_B·T.

hz is the escape rate at force f divided by rs, that is, the breaking hazard per unit force. Hs is this hazard integrated over force from 0 to f, so exp(−Hs) is the probability that the bridge is still intact at f. ps is the probability density of the breaking force at f.
-/

open Real

namespace BreakingForceDensityOfABond

/-- The derivative, with respect to force, of the probability that the bridge has broken by force f is the density ps, the hazard per unit force times the survival probability. -/
theorem deriv_breaking_probability_eq_density (f xs th ks rs Hs hz ps : ℝ) (hf : 0 < f) (hxs : 0 < xs) (hth : 0 < th) (hks : 0 < ks)
    (hrs : 0 < rs) (eHs : Hs = ks * th / (rs * xs) * (exp (f * xs / th) - 1))
    (ehz : hz = ks * exp (f * xs / th) / rs) (eps : ps = hz * exp (-Hs)) :
    deriv (fun f ↦ 1 - exp (-(ks * th / (rs * xs) * (exp (f * xs / th) - 1)))) f = ps := by
  subst eps ehz eHs
  have hder : HasDerivAt (fun f ↦ 1 - exp (-(ks * th / (rs * xs) * (exp (f * xs / th) - 1)))) _ f :=
    (((((hasDerivAt_id' _).mul_const xs).div_const th).exp.sub_const 1).const_mul (ks * th / (rs * xs))).fun_neg.exp.const_sub 1
  rw [hder.deriv]
  field_simp

/-- The logarithm of the breaking-force density has the slope xs/th − hz with respect to force. -/
theorem deriv_log_breaking_force_density (f xs th ks rs hz : ℝ) (hf : 0 < f) (hxs : 0 < xs) (hth : 0 < th) (hks : 0 < ks)
    (hrs : 0 < rs) (ehz : hz = ks * exp (f * xs / th) / rs) :
    deriv (fun f ↦ log (ks * exp (f * xs / th) / rs * exp (-(ks * th / (rs * xs) * (exp (f * xs / th) - 1))))) f = xs / th - hz := by
  subst ehz
  have hder : HasDerivAt (fun f ↦ log (ks * exp (f * xs / th) / rs * exp (-(ks * th / (rs * xs) * (exp (f * xs / th) - 1))))) _ f :=
    ((((((hasDerivAt_id' _).mul_const xs).div_const th).exp.const_mul ks).div_const rs).fun_mul (((((hasDerivAt_id' _).mul_const xs).div_const th).exp.sub_const 1).const_mul (ks * th / (rs * xs))).fun_neg.exp).log (by positivity)
  rw [hder.deriv]
  field_simp
  ring

end BreakingForceDensityOfABond
